import Mathlib

/-!
# Bend constants at a hydrogen-terminated graphene edge from Hessian blocks

A planar, hydrogen-terminated armchair graphene edge has neighbouring, mirror-equivalent edge carbons C and C1, and all bond angles 2π/3. The energy E contains only harmonic stretches and bends ½k(θ−θ₀)², each at its minimum. p is the C–H length, q the C–C length, kt the C–C–H bend constant and kp the C–C–C bend constant. tHs and tCs are the transverse (in-plane, perpendicular to the bond) diagonal elements of the H–C and C1–C blocks −∂²E/∂x_A∂x_B. Their model expressions are taken as premises: tHs = kt(2/p² + 1/(pq)) and tCs = kt(2/q² + 1/(pq)) + 3kp/q². gs is the coefficient pq(2p+q)/(p+2q), rho = p/q, and kap = kp/kt. The Seminario estimate k_S of the C–C–H bend constant is given by 1/k_S = 1/(p²·tHs) + 1/(q²·tCs); ratio is the closed-form expression in rho and kap for k_S/kt.
-/

open Real

namespace BendConstantsAtAHydrogenTerminated

/-- The C–C–H bend constant is recovered from the model's transverse H–C element as kt = p²q·tHs/(p + 2q). -/
theorem cch_bend_constant_from_transverse_element (p q kt tHs : ℝ) (hp : 0 < p) (hq : 0 < q) (hkt : 0 < kt)
    (etHs : tHs = kt * (2 / p ^ 2 + 1 / (p * q))) :
    p ^ 2 * q * tHs / (p + 2 * q) = kt := by
  subst etHs
  field_simp
  ring

/-- The C–C–C bend constant is recovered from the model's transverse C1–C and H–C elements as kp = (q²·tCs − gs·tHs)/3. -/
theorem ccc_bend_constant_from_transverse_elements (p q kt kp gs tCs tHs : ℝ) (hp : 0 < p) (hq : 0 < q) (hkt : 0 < kt) (hkp : 0 < kp)
    (egs : gs = p * q * (2 * p + q) / (p + 2 * q))
    (etCs : tCs = kt * (2 / q ^ 2 + 1 / (p * q)) + 3 * kp / q ^ 2)
    (etHs : tHs = kt * (2 / p ^ 2 + 1 / (p * q))) :
    (q ^ 2 * tCs - gs * tHs) / 3 = kp := by
  subst etHs etCs egs
  field_simp
  ring

/-- At fixed C–C length q, the derivative of the coefficient pq(2p + q)/(p + 2q) with respect to the C–H length p is 2q(p² + 4pq + q²)/(p + 2q)². -/
theorem inversion_coefficient_deriv_ch_length (p q : ℝ) (hp : 0 < p) (hq : 0 < q) :
    deriv (fun p ↦ p * q * (2 * p + q) / (p + 2 * q)) p = 2 * q * (p ^ 2 + 4 * p * q + q ^ 2) / (p + 2 * q) ^ 2 := by
  have hder : HasDerivAt (fun p ↦ p * q * (2 * p + q) / (p + 2 * q)) _ p :=
    (((hasDerivAt_id' _).mul_const q).fun_mul (((hasDerivAt_id' _).const_mul 2).add_const q)).fun_div ((hasDerivAt_id' _).add_const (2 * q)) (by positivity)
  rw [hder.deriv]
  ring

/-- At fixed C–H length p, the derivative of the coefficient pq(2p + q)/(p + 2q) with respect to the C–C length q is 2p(p² + pq + q²)/(p + 2q)². -/
theorem inversion_coefficient_deriv_cc_length (p q : ℝ) (hp : 0 < p) (hq : 0 < q) :
    deriv (fun q ↦ p * q * (2 * p + q) / (p + 2 * q)) q = 2 * p * (p ^ 2 + p * q + q ^ 2) / (p + 2 * q) ^ 2 := by
  have hder : HasDerivAt (fun q ↦ p * q * (2 * p + q) / (p + 2 * q)) _ q :=
    (((hasDerivAt_id' _).const_mul p).fun_mul ((hasDerivAt_id' _).const_add (2 * p))).fun_div (((hasDerivAt_id' _).const_mul 2).const_add p) (by positivity)
  rw [hder.deriv]
  ring

/-- With the model's transverse elements, the Seminario estimate divided by the C–C–H bend constant kt equals (2 + rho)(2 + 1/rho + 3·kap)/(4 + rho + 1/rho + 3·kap). -/
theorem seminario_to_model_bend_constant_ratio (p q kt kp kap rho ratio tCs tHs : ℝ) (hp : 0 < p) (hq : 0 < q) (hkt : 0 < kt)
    (hkp : 0 < kp) (ekap : kap = kp / kt) (erho : rho = p / q)
    (eratio : ratio = (2 + rho) * (2 + 1 / rho + 3 * kap) / (4 + rho + 1 / rho + 3 * kap))
    (etCs : tCs = kt * (2 / q ^ 2 + 1 / (p * q)) + 3 * kp / q ^ 2)
    (etHs : tHs = kt * (2 / p ^ 2 + 1 / (p * q))) :
    1 / (1 / (p ^ 2 * tHs) + 1 / (q ^ 2 * tCs)) / kt = ratio := by
  subst etHs etCs eratio erho ekap
  field_simp
  ring

/-- For equal C–H and C–C lengths and equal C–C–H and C–C–C bend constants (rho = kap = 1), the closed-form expression for k_S/kt equals 2. -/
theorem seminario_ratio_eq_two_of_equal_lengths_and_bend_constants (q kt : ℝ) (hq : 0 < q) (hkt : 0 < kt) :
    (2 + q / q) * (2 + 1 / (q / q) + 3 * (kt / kt)) / (4 + q / q + 1 / (q / q) + 3 * (kt / kt)) = 2 := by
  field_simp
  ring

end BendConstantsAtAHydrogenTerminated
